import Mathlib

/-!
# Shell estimates for the lattice sum in the infrared bound in three dimensions

Classical unit spins with ferromagnetic nearest-neighbour coupling occupy a periodic simple-cubic lattice with unit spacing, side X and X³ sites. The infrared bound gives a lower bound on their long-range order in terms of the sum W = (1/X³) Σ 1/ε(k) over nonzero wave vectors k = 2πn/X. Here n is an integer vector, each kᵢ lies in (−π, π], and ε(k) = 2 Σᵢ (1 − cos kᵢ). To control W near k = 0, the vectors n are grouped into cubic shells maxᵢ |nᵢ| = r. Two estimates are taken as premises: a shell has at most 2·3·(3r)² points, and on it 1/ε(k) ≤ X²/(16r²). The theorems are algebraic identities for this shell estimate, with the shell index r and the side X treated as positive real numbers.
-/

open Real

namespace ShellEstimatesForTheLatticeSum

/-- The difference (2r + 1)³ − (2r − 1)³, which for a positive integer r counts the integer vectors in shell r, equals 24r² + 2. -/
theorem cubic_shell_count_eq (r : ℝ) (hr : 0 < r) :
    (2 * r + 1) ^ 3 - (2 * r - 1) ^ 3 = 24 * r ^ 2 + 2 := by
  ring

/-- The bound 2·3·(3r)² on the number of points in shell r, multiplied by the bound X²/(16r²) on 1/ε and divided by the number of sites X³, equals 27/(8X), independently of r. -/
theorem shell_contribution_bound_independent_of_radius (X r : ℝ) (hX : 0 < X) (hr : 0 < r) :
    2 * 3 * (3 * r) ^ 2 * X ^ 2 / (16 * r ^ 2) / X ^ 3 = 3 ^ 2 * 3 / 8 / X := by
  field_simp
  ring

end ShellEstimatesForTheLatticeSum
